import Mathlib

/-!
# Density rise in a mercury-vapour lamp plasma after a step in power

A mercury-vapour lamp plasma absorbs constant power after a step. Maxwellian electrons ionise atoms at a constant collisional cost E_c per ion; electron–ion pairs are lost at the wall at the Bohm speed. Quantities are scaled by the final steady density, temperature T_f and loss frequency ν; energies and temperatures are in volts, and tau = νt.

Nd, Th: electron density and temperature.
fN, fT: their tau-derivatives, given by the assumed particle and energy balances.
ion: ionisation frequency; √Th: loss frequency.
cs = E_c/T_f; ss = (activation energy)/T_f.
ws·Th: wall energy per pair; cs + ws: absorbed power.
Gs: loss rate of the energy variable U = (cs + 3Th/2)·Nd.
Ns: initial density.
nsol: exponential density curve with rate gams, describing steep ionisation (ss → ∞).
j12 = ∂fN/∂Th and j21 = ∂fT/∂Nd, both at Nd = Th = 1.
aa = ss − 1/2; bb = 2(cs + ws)/3.
-/

open Real

namespace DensityRiseInAMercuryVapour

/-- The two balances give (cs + 3Th/2)·fN + (3/2)·Nd·fT, the rate of change of U, as the absorbed power cs + ws minus Gs·U. The ionisation frequency does not appear in this result. -/
theorem combined_balance_eliminates_ionisation_frequency (Nd Th cs ws ss Gs ion fN fT : ℝ) (hNd : 0 < Nd) (hTh : 0 < Th) (hcs : 0 < cs)
    (hws : 0 < ws) (hss : 0 < ss) (eGs : Gs = √Th * (cs + ws * Th) / (cs + 3 * Th / 2))
    (eion : ion = exp (ss * (1 - 1 / Th))) (efN : fN = (ion - √Th) * Nd)
    (efT : fT = (2 * (cs + ws - cs * ion * Nd - ws * Th * √Th * Nd) / 3 - Th * fN) / Nd) :
    (cs + 3 * Th / 2) * fN + 3 * Nd * fT / 2 = cs + ws - Gs * (cs + 3 * Th / 2) * Nd := by
  subst efT efN eion eGs
  field_simp
  ring

/-- The ratio of the energy per lost pair, cs + ws·Th, to the energy per pair counted in U, cs + 3Th/2, has the temperature derivative cs·(ws − 3/2)/(cs + 3Th/2)². -/
theorem temperature_derivative_of_lost_to_stored_energy_ratio (Th cs ws : ℝ) (hTh : 0 < Th) (hcs : 0 < cs) (hws : 0 < ws) :
    deriv (fun Th ↦ (cs + ws * Th) / (cs + 3 * Th / 2)) Th = cs * (ws - 3 / 2) / (cs + 3 * Th / 2) ^ 2 := by
  have hder : HasDerivAt (fun Th ↦ (cs + ws * Th) / (cs + 3 * Th / 2)) _ Th :=
    (((hasDerivAt_id' _).const_mul ws).const_add cs).fun_div ((((hasDerivAt_id' _).const_mul 3).div_const 2).const_add cs) (by positivity)
  rw [hder.deriv]
  ring

/-- By the two balances, the mean electron energy changes at the rate 3fT/2, equal to the absorbed power per electron minus an ionisation term (cs + 3Th/2)·ion and a wall term (ws − 3/2)·Th·√Th. -/
theorem temperature_equation_from_balances (Nd Th cs ws ss ion fN fT : ℝ) (hNd : 0 < Nd) (hTh : 0 < Th) (hcs : 0 < cs)
    (hws : 0 < ws) (hss : 0 < ss) (eion : ion = exp (ss * (1 - 1 / Th)))
    (efN : fN = (ion - √Th) * Nd)
    (efT : fT = (2 * (cs + ws - cs * ion * Nd - ws * Th * √Th * Nd) / 3 - Th * fN) / Nd) :
    3 * fT / 2 = (cs + ws) / Nd - (cs + 3 * Th / 2) * ion - (ws - 3 / 2) * Th * √Th := by
  subst efT efN eion
  field_simp
  ring

/-- With r = 1 + gams·(1/Ns − 1), the sum (cs + 3/2)·r + ws − 3/2 equals the absorbed power per electron at the initial density, (cs + ws)/Ns. This sum is the two loss terms of the temperature equation with Th set to 1 and the ionisation frequency replaced by r. -/
theorem loss_terms_at_raised_ionisation_equal_initial_power_per_electron (cs ws Ns gams : ℝ) (hcs : 0 < cs) (hws : 0 < ws) (hNs : 0 < Ns)
    (egams : gams = (cs + ws) / (cs + 3 / 2)) :
    (cs + 3 / 2) * (1 + gams * (1 / Ns - 1)) + ws - 3 / 2 = (cs + ws) / Ns := by
  subst egams
  field_simp
  ring

/-- The curve nsol = 1 + (Ns − 1)·exp(−gams·tau), with gams = (cs + ws)/(cs + 3/2), satisfies (cs + 3/2)·d(nsol)/d(tau) = (cs + ws)·(1 − nsol). -/
theorem exponential_density_satisfies_relaxation_equation (cs ws tau Ns gams nsol : ℝ) (hcs : 0 < cs) (hws : 0 < ws) (htau : 0 < tau)
    (hNs : 0 < Ns) (egams : gams = (cs + ws) / (cs + 3 / 2))
    (ensol : nsol = 1 + (Ns - 1) * exp ((-gams) * tau)) :
    (cs + 3 / 2) * deriv (fun tau ↦ 1 + (Ns - 1) * exp ((-((cs + ws) / (cs + 3 / 2))) * tau)) tau = (cs + ws) * (1 - nsol) := by
  subst ensol egams
  have hder : HasDerivAt (fun tau ↦ 1 + (Ns - 1) * exp ((-((cs + ws) / (cs + 3 / 2))) * tau)) _ tau :=
    (((hasDerivAt_id' _).const_mul (-((cs + ws) / (cs + 3 / 2)))).exp.const_mul (Ns - 1)).const_add 1
  rw [hder.deriv]
  field_simp
  ring

/-- Along the exponential density curve, the pair creation rate d(nsol)/d(tau) + nsol equals the absorbed power less (ws − 3/2)·nsol, all divided by cs + 3/2. -/
theorem pair_creation_rate_along_exponential_density (cs ws tau Ns gams nsol : ℝ) (hcs : 0 < cs) (hws : 0 < ws) (htau : 0 < tau)
    (hNs : 0 < Ns) (egams : gams = (cs + ws) / (cs + 3 / 2))
    (ensol : nsol = 1 + (Ns - 1) * exp ((-gams) * tau)) :
    deriv (fun tau ↦ 1 + (Ns - 1) * exp ((-((cs + ws) / (cs + 3 / 2))) * tau)) tau + nsol = (cs + ws - (ws - 3 / 2) * nsol) / (cs + 3 / 2) := by
  subst ensol egams
  have hder : HasDerivAt (fun tau ↦ 1 + (Ns - 1) * exp ((-((cs + ws) / (cs + 3 / 2))) * tau)) _ tau :=
    (((hasDerivAt_id' _).const_mul (-((cs + ws) / (cs + 3 / 2)))).exp.const_mul (Ns - 1)).const_add 1
  rw [hder.deriv]
  field_simp
  ring

/-- The relaxation rate gams minus the steady loss frequency, which is 1 in these units, equals (ws − 3/2)/(cs + 3/2). -/
theorem excess_of_relaxation_rate_over_loss_frequency (cs ws gams : ℝ) (hcs : 0 < cs) (hws : 0 < ws) (egams : gams = (cs + ws) / (cs + 3 / 2)) :
    gams - 1 = (ws - 3 / 2) / (cs + 3 / 2) := by
  subst egams
  field_simp
  ring

/-- At the steady state, the derivative of the density's rate of change with respect to temperature is aa = ss − 1/2. -/
theorem linearised_response_of_density_rate_to_temperature (ss aa j12 : ℝ) (hss : 0 < ss) (eaa : aa = ss - 1 / 2)
    (ej12 : j12 = deriv (fun Th ↦ (exp (ss * (1 - 1 / Th)) - √Th) * 1) 1) :
    j12 = aa := by
  subst ej12 eaa
  have hder : HasDerivAt (fun Th ↦ (exp (ss * (1 - 1 / Th)) - √Th) * 1) _ 1 :=
    (((((hasDerivAt_const _ 1).fun_div (hasDerivAt_id' _) (by positivity)).const_sub 1).const_mul ss).exp.fun_sub ((hasDerivAt_id' _).sqrt (by positivity))).mul_const 1
  rw [hder.deriv]
  norm_num

/-- At the steady state, the derivative of the temperature's rate of change with respect to density is −bb = −2(cs + ws)/3. -/
theorem linearised_response_of_temperature_rate_to_density (cs ws ss bb j21 : ℝ) (hcs : 0 < cs) (hws : 0 < ws) (hss : 0 < ss)
    (ebb : bb = 2 * (cs + ws) / 3)
    (ej21 : j21 = deriv (fun Nd ↦ (2 * (cs + ws - cs * exp (ss * (1 - 1 / 1)) * Nd - ws * 1 * √1 * Nd) / 3 - 1 * ((exp (ss * (1 - 1 / 1)) - √1) * Nd)) / Nd) 1) :
    j21 = -bb := by
  subst ej21 ebb
  have hder : HasDerivAt (fun Nd ↦ (2 * (cs + ws - cs * exp (ss * (1 - 1 / 1)) * Nd - ws * 1 * √1 * Nd) / 3 - 1 * ((exp (ss * (1 - 1 / 1)) - √1) * Nd)) / Nd) _ 1 :=
    (((((((hasDerivAt_id' _).const_mul (cs * exp (ss * (1 - 1 / 1)))).const_sub (cs + ws)).fun_sub ((hasDerivAt_id' _).const_mul (ws * 1 * √1))).const_mul 2).div_const 3).fun_sub (((hasDerivAt_id' _).const_mul (exp (ss * (1 - 1 / 1)) - √1)).const_mul 1)).fun_div (hasDerivAt_id' _) (by positivity)
  rw [hder.deriv]
  ring

end DensityRiseInAMercuryVapour
